import Mathlib

/-!
# Diffusion of HF and HNO₃ through a liquid film in silicon etching

Silicon is etched at a flat surface by 3 Si + 4 HNO₃ + 18 HF → 3 H₂SiF₆ + 4 NO + 8 H₂O, consuming 6 HF and 4/3 HNO₃ per atom. Both acids diffuse steadily, by Fick's law and without reacting, across a stagnant liquid film of thickness dl. For either acid, Dif is its constant diffusivity, cs its surface concentration and cb its bulk concentration; z is the distance from the surface. HF has bulk concentration a and diffusivity Da; HNO₃ has b and Db. The silicon removal rate r (moles per area and time) is assumed to equal the rate constant kk times the product of the surface concentrations. Flux balance makes these a − 6·r·dl/Da and b − 4·r·dl/(3·Db). Each vanishes when r reaches that acid's reference rate: Da·a/(6·dl) for HF, 3·Db·b/(4·dl) for HNO₃.
-/

open Real

namespace DiffusionOfHfAndHnoThrough

/-- For the linear concentration profile running from cs at the surface to cb at the outer edge of the film, the diffusive flux towards the surface, Dif times the derivative of the concentration with respect to z, equals Dif·(cb − cs)/dl. -/
theorem flux_of_linear_concentration_profile (z cs cb dl Dif : ℝ) (hz : 0 < z) (hcs : 0 < cs) (hcb : 0 < cb) (hdl : 0 < dl)
    (hDif : 0 < Dif) :
    Dif * deriv (fun z ↦ cs + (cb - cs) * z / dl) z = Dif * (cb - cs) / dl := by
  have hder : HasDerivAt (fun z ↦ cs + (cb - cs) * z / dl) _ z :=
    (((hasDerivAt_id' _).const_mul (cb - cs)).div_const dl).const_add cs
  rw [hder.deriv]
  ring

/-- The rate constant kk times the two surface concentrations equals kk·a·b times one factor for each acid, namely 1 minus the ratio of r to that acid's reference rate. -/
theorem rate_law_in_terms_of_reference_rates (dl a b Da Db r kk : ℝ) (hdl : 0 < dl) (ha : 0 < a) (hb : 0 < b) (hDa : 0 < Da)
    (hDb : 0 < Db) (hr : 0 < r) (hkk : 0 < kk) :
    kk * (a - 6 * r * dl / Da) * (b - 4 * r * dl / (3 * Db)) = kk * a * b * (1 - r / (Da * a / (6 * dl))) * (1 - r / (3 * Db * b / (4 * dl))) := by
  field_simp

/-- At the bulk HF concentration 9·Db·b/(2·Da), that is, at an HF to HNO₃ ratio of (9/2)·Db/Da, the reference rates of the two acids, each multiplied by the film thickness, are equal. -/
theorem reference_rates_equal_at_crossover_concentration (b Da Db : ℝ) (hb : 0 < b) (hDa : 0 < Da) (hDb : 0 < Db) :
    Da * (9 * Db * b / (2 * Da)) / 6 - 3 * Db * b / 4 = 0 := by
  field_simp
  ring

end DiffusionOfHfAndHnoThrough
